import Mathlib

/-!
# Kinetic energy of a molecular ion and space-charge spreading of its beam

A non-relativistic molecular ion of three atoms with masses m1, m2 and m3 travels along the beam axis. Its centre of mass has velocity Vc, and u1, u2 and u3 are the axial velocity components of the atoms relative to the centre of mass, so that m1·u1 + m2·u2 + m3·u3 = 0.

Such ions form a long, round beam of uniform charge density that drifts without external fields or neutralising electrons. Its edge radius is r, and it starts parallel with edge radius rb. The edge obeys d²r/dℓ² = kp/r, where ℓ is the axial distance and kp = qI/(2πε₀MVc³), with ion charge q, beam current I, ion mass M = m1 + m2 + m3 and vacuum permittivity ε₀.
-/

open Real

namespace KineticEnergyOfAMolecularIon

/-- For motion along the beam axis, the summed kinetic energy of the three atoms equals the translational energy of the whole ion at the centre-of-mass velocity plus the kinetic energy of the internal motion. -/
theorem kinetic_energy_eq_translational_add_internal (m1 m2 m3 Vc u1 u2 u3 : ℝ) (hm1 : 0 < m1) (hm2 : 0 < m2) (hm3 : 0 < m3) (hVc : 0 < Vc)
    (eu3 : u3 = (-(m1 * u1 + m2 * u2)) / m3) :
    (m1 * (Vc + u1) ^ 2 + m2 * (Vc + u2) ^ 2 + m3 * (Vc + u3) ^ 2) / 2 = (m1 + m2 + m3) * Vc ^ 2 / 2 + (m1 * u1 ^ 2 + m2 * u2 ^ 2 + m3 * u3 ^ 2) / 2 := by
  subst eu3
  field_simp
  ring

/-- If the squared slope of the beam edge is 2·kp·ln(r/rb), half its derivative with respect to the edge radius r is kp/r. -/
theorem half_deriv_sq_edge_slope_eq_kp_div_radius (r rb kp : ℝ) (hr : 0 < r) (hrb : 0 < rb) (hkp : 0 < kp) :
    deriv (fun r ↦ 2 * kp * log (r / rb)) r / 2 = kp / r := by
  have hder : HasDerivAt (fun r ↦ 2 * kp * log (r / rb)) _ r :=
    (((hasDerivAt_id' _).div_const rb).log (by positivity)).const_mul (2 * kp)
  rw [hder.deriv]
  field_simp

end KineticEnergyOfAMolecularIon
